import Mathlib

/-!
# Level gaps and junction areas of a two-bit series cell

Two magnetic tunnel junctions in series store two bits, read through their total resistance. Each junction has a higher resistance in its antiparallel state than in its parallel state, by an amount that does not depend on the other junction. The four states then give four resistance levels with three gaps: a middle one and two equal outer ones. The ratio of the larger resistance change to the smaller one is y, and the sum of the two changes is s. Both junctions have the same resistance-area product k, defined in the parallel state, and the same tunnel magnetoresistance ratio t, defined relative to the parallel resistance. A junction of area A therefore has the resistance change t·k/A.
-/

open Real

namespace LevelGapsAndJunctionAreasOf

/-- The middle gap as a fraction of the total resistance change, (y − 1)/(y + 1), has the derivative 2/(y + 1)² with respect to the ratio y. -/
theorem deriv_middle_gap_fraction (y : ℝ) (hy : 0 < y) :
    deriv (fun y ↦ (y - 1) / (y + 1)) y = 2 / (y + 1) ^ 2 := by
  have hder : HasDerivAt (fun y ↦ (y - 1) / (y + 1)) _ y :=
    ((hasDerivAt_id' _).sub_const 1).fun_div ((hasDerivAt_id' _).add_const 1) (by positivity)
  rw [hder.deriv]
  ring

/-- Each outer gap as a fraction of the total resistance change, 1/(y + 1), has the derivative −1/(y + 1)² with respect to the ratio y. -/
theorem deriv_outer_gap_fraction (y : ℝ) (hy : 0 < y) :
    deriv (fun y ↦ 1 / (y + 1)) y = (-1) / (y + 1) ^ 2 := by
  have hder : HasDerivAt (fun y ↦ 1 / (y + 1)) _ y :=
    (hasDerivAt_const _ 1).fun_div ((hasDerivAt_id' _).add_const 1) (by positivity)
  rw [hder.deriv]
  ring

/-- The resistance changes of two junctions with the areas 3·t·k/(2·s) and 3·t·k/s add up to s. -/
theorem resistance_changes_sum_to_total (t k s : ℝ) (ht : 0 < t) (hk : 0 < k) (hs : 0 < s) :
    t * k / (3 * t * k / (2 * s)) + t * k / (3 * t * k / s) = s := by
  field_simp
  ring

end LevelGapsAndJunctionAreasOf
